import Mathlib

/-!
# Bateman Solution of a First-Order Surface Reaction Chain

Surface species react in a chain 1 → 2 → 3 by irreversible first-order steps with constant rate constants. At time t = 0 only species 1 is present. The total loss constants of species 1, 2 and 3 are p, q and r; they are positive and pairwise different, and they include any loss out of the chain, such as desorption. The rate constant of the step 1 → 2 is u. The number of species 2 per unit area at time t, divided by the initial number of species 1 per unit area, is y2. The variable of the Laplace transform over time is z. The solution for species 3 is a common prefactor times a sum of exp(−p·t), exp(−q·t) and exp(−r·t) with the coefficients 1/((q − p)·(r − p)), 1/((p − q)·(r − q)) and 1/((p − r)·(q − r)).
-/

open Real

namespace BatemanSolutionOfAFirstOrder

/-- The two-exponential expression for y2 satisfies the balance equation of species 2. Its time derivative equals the gain from species 1, u·exp(−p·t), minus the loss q·y2. -/
theorem species_two_solution_satisfies_balance_equation (p q u t y2 : ℝ) (hp : 0 < p) (hq : 0 < q) (hu : 0 < u) (ht : 0 < t) (hne : q - p ≠ 0)
    (hne1 : p - q ≠ 0) (ey2 : y2 = u * (exp ((-p) * t) / (q - p) + exp ((-q) * t) / (p - q))) :
    deriv (fun t ↦ u * (exp ((-p) * t) / (q - p) + exp ((-q) * t) / (p - q))) t = u * exp ((-p) * t) - q * y2 := by
  subst ey2
  have hder : HasDerivAt (fun t ↦ u * (exp ((-p) * t) / (q - p) + exp ((-q) * t) / (p - q))) _ t :=
    ((((hasDerivAt_id' _).const_mul (-p)).exp.div_const (q - p)).fun_add (((hasDerivAt_id' _).const_mul (-q)).exp.div_const (p - q))).const_mul u
  rw [hder.deriv]
  field_simp
  ring

/-- The product of 1/(z + p), 1/(z + q) and 1/(z + r), to which the Laplace transform for species 3 is proportional, splits into three partial fractions, one for each loss constant. -/
theorem partial_fractions_of_species_three_transform (p q r z : ℝ) (hp : 0 < p) (hq : 0 < q) (hr : 0 < r) (hz : 0 < z)
    (hne : (z + p) * (q - p) * (r - p) ≠ 0) (hne1 : (z + q) * (p - q) * (r - q) ≠ 0)
    (hne2 : (z + r) * (p - r) * (q - r) ≠ 0) :
    1 / ((z + p) * (z + q) * (z + r)) = 1 / ((z + p) * (q - p) * (r - p)) + 1 / ((z + q) * (p - q) * (r - q)) + 1 / ((z + r) * (p - r) * (q - r)) := by
  grind

/-- In the solution for species 3, the coefficients of exp(−p·t) and exp(−q·t) add up to the negative of the coefficient of exp(−r·t). -/
theorem species_three_coefficients_sum_to_zero (p q r : ℝ) (hp : 0 < p) (hq : 0 < q) (hr : 0 < r) (hne : (q - p) * (r - p) ≠ 0)
    (hne1 : (p - q) * (r - q) ≠ 0) (hne2 : (p - r) * (q - r) ≠ 0) :
    1 / ((q - p) * (r - p)) + 1 / ((p - q) * (r - q)) = (-1) / ((p - r) * (q - r)) := by
  grind

/-- When each coefficient in the solution for species 3 is multiplied by the loss constant in its exponential, the first two products add up to the negative of the third. -/
theorem species_three_coefficients_weighted_by_loss_constants_sum_to_zero (p q r : ℝ) (hp : 0 < p) (hq : 0 < q) (hr : 0 < r) (hne : (q - p) * (r - p) ≠ 0)
    (hne1 : (p - q) * (r - q) ≠ 0) (hne2 : (p - r) * (q - r) ≠ 0) :
    p / ((q - p) * (r - p)) + q / ((p - q) * (r - q)) = (-r) / ((p - r) * (q - r)) := by
  grind

end BatemanSolutionOfAFirstOrder
